# A wavefunction linear in r₁₂ solves the Schrödinger equation for two electrons on a sphere of special radius

Take two electrons on an ordinary sphere, so close together that the surface looks flat. Let r be their distance, in atomic units, and try Ψ = 1 + r. In the plane each Laplacian gives ∇²r = 1/r, so

−½(1/r + 1/r) + (1 + r)/r = 1.

The Coulomb singularity has gone, but a multiple of 1 + r was wanted and the term in r is missing. The curvature of the sphere supplies a term proportional to r, and the radius sets its size.

The problems below carry this out for two electrons confined to a D-sphere, the D-dimensional surface in D+1 dimensions (the ordinary sphere has D = 2). They yield a closed-form interacting wavefunction against which electronic-structure approximations can be compared, at one special radius for each D ≥ 2.

## Positions, kinetic energy and repulsion

The ambient space is `V`.

```lean
import Mathlib

open Real Filter Topology

namespace ElectronsOnSphere

noncomputable section

variable {V : Type*} [NormedAddCommGroup V] [InnerProductSpace ℝ V] {D : ℕ}
```

An electron sits at R b₀, where b₀, …, b_D is an orthonormal basis; all vectors but b₀ are tangent to the sphere there. The Laplacian is defined as the sum of second derivatives in arc length s along the D great circles leaving in these directions. For smooth functions this is the usual Laplace–Beltrami operator.

```lean
/-- The Laplace–Beltrami operator on the `D`-sphere of radius `R ≠ 0`, at the point `R • b 0`:
the sum of the second derivatives of `f`, with respect to arc length, along the great circles
that leave this point in the orthonormal tangent directions `b 1, …, b D`. -/
def sphereLaplacian (R : ℝ) (b : OrthonormalBasis (Fin (D + 1)) ℝ V) (f : V → ℝ) : ℝ :=
  ∑ i : Fin D, deriv (deriv fun s : ℝ =>
    f (R • (cos (s / R) • b 0 + sin (s / R) • b i.succ))) 0
```

The second electron sits at R c₀, with its own basis c. The repulsion uses the straight-line distance r₁₂ = |R b₀ − R c₀|, not the arc.

```lean
/-- The Hamiltonian of two electrons on the sphere of radius `R ≠ 0`, applied to `Ψ` and evaluated
at the distinct positions `R • b 0` and `R • c 0`: both kinetic energies and the Coulomb
repulsion through the straight-line distance. -/
def hamiltonian (R : ℝ) (b c : OrthonormalBasis (Fin (D + 1)) ℝ V) (Ψ : V → V → ℝ) : ℝ :=
  -(1 / 2) * (sphereLaplacian R b (fun x => Ψ x (R • c 0))
    + sphereLaplacian R c (fun y => Ψ (R • b 0) y))
    + Ψ (R • b 0) (R • c 0) / ‖R • b 0 - R • c 0‖
```

The trial function has a slope γ. It is symmetric under exchange, as a spin singlet requires; spin itself does not enter.

```lean
/-- The wavefunction `1 + γ r₁₂`, linear in the interelectronic distance. -/
def pairState (γ : ℝ) (x y : V) : ℝ := 1 + γ * ‖x - y‖
```

The next definition names the radius used in (e).

```lean
/-- The radius `√((2D - 1)(D - 1)) / 2` of the `D`-sphere, for `D ≥ 2`. -/
def exactRadius (D : ℕ) : ℝ := √((2 * (D : ℝ) - 1) * ((D : ℝ) - 1)) / 2
```

## (a) The chord from a moving point

Let p and e be orthogonal unit vectors and n a unit vector. Show that the distance from R(cos θ p + sin θ e) to Rn is

√(2R²(1 − cos θ p·n − sin θ e·n)).

**Solution.** Write x = cos θ p + sin θ e. Then |x|² = cos²θ + sin²θ = 1, so |Rx − Rn|² = R²(1 + 1 − 2x·n). Insert x and take the root. In Lean, `simp` expands the inner products and `linear_combination` supplies cos²θ + sin²θ = 1.

```lean
/-- The distance from a point moving on a great circle, spanned by orthogonal unit vectors
`p` and `e`, to a fixed point `R • n` of the same sphere, with `n` a unit vector. -/
theorem greatCircle_dist (R θ : ℝ) {p e n : V} (hp : ‖p‖ = 1) (he : ‖e‖ = 1) (hn : ‖n‖ = 1)
    (hpe : inner ℝ p e = 0) :
    ‖R • (cos θ • p + sin θ • e) - R • n‖
      = √(2 * R ^ 2 * (1 - cos θ * inner ℝ p n - sin θ * inner ℝ e n)) := by
  have hpp : inner ℝ p p = 1 := by rw [real_inner_self_eq_norm_sq, hp]; norm_num
  have hee : inner ℝ e e = 1 := by rw [real_inner_self_eq_norm_sq, he]; norm_num
  have hnn : inner ℝ n n = 1 := by rw [real_inner_self_eq_norm_sq, hn]; norm_num
  have hep : inner ℝ e p = 0 := by rw [real_inner_comm, hpe]
  have hnp : inner ℝ n p = inner ℝ p n := real_inner_comm p n
  have hne : inner ℝ n e = inner ℝ e n := real_inner_comm e n
  rw [← Real.sqrt_sq (norm_nonneg (R • (cos θ • p + sin θ • e) - R • n))]
  congr 1
  rw [← real_inner_self_eq_norm_sq]
  simp only [inner_add_left, inner_add_right, inner_sub_left, inner_sub_right,
    real_inner_smul_left, real_inner_smul_right, hpp, hee, hnn, hpe, hep, hnp, hne]
  linear_combination R ^ 2 * sin_sq_add_cos_sq θ
```

## (b) Differentiating the root twice

Let q be differentiable with derivative q₁, let q₁ have derivative q₂ at 0, and let q(0) > 0. Show that at 0

(1 + γ√q)″ = γ(q₂/(2√q) − q₁²/(4(√q)³)).

**Solution.** By continuity q stays positive near 0, where the first derivative is γq₁/(2√q). The quotient rule gives the result. The neighbourhood is `ev` in the proof: a formula at the single point 0 could not be differentiated again.

```lean
/-- If `q` is positive at `0` and has derivative `q₁` everywhere, and `q₁` has derivative `q₂` at
`0`, then the second derivative of `1 + γ √q` at `0` is `γ (q₂ / (2 √q) - q₁² / (4 (√q)³))`, with
`q` and `q₁` evaluated at `0`. -/
theorem second_deriv_sqrt {q q₁ : ℝ → ℝ} {q₂ : ℝ} (γ : ℝ) (h₁ : ∀ s, HasDerivAt q (q₁ s) s)
    (h₂ : HasDerivAt q₁ q₂ 0) (h₀ : 0 < q 0) :
    deriv (deriv fun s => 1 + γ * √(q s)) 0
      = γ * (q₂ / (2 * √(q 0)) - q₁ 0 ^ 2 / (4 * √(q 0) ^ 3)) := by
  have ev : ∀ᶠ s in 𝓝 (0 : ℝ), 0 < q s :=
    (h₁ 0).continuousAt.preimage_mem_nhds (Ioi_mem_nhds h₀)
  have e₁ : deriv (fun s => 1 + γ * √(q s)) =ᶠ[𝓝 0] fun s => γ * (q₁ s / (2 * √(q s))) := by
    filter_upwards [ev] with s hs
    exact ((((h₁ s).sqrt hs.ne').const_mul γ).const_add 1).deriv
  have hr : √(q 0) ≠ 0 := (Real.sqrt_pos.mpr h₀).ne'
  have hd := (h₂.fun_div (((h₁ 0).sqrt h₀.ne').const_mul 2)
    (mul_ne_zero two_ne_zero hr)).const_mul γ
  rw [e₁.deriv_eq, hd.deriv]
  generalize √(q 0) = r at hr ⊢
  field_simp
  ring
```

## (c) The Laplacian of the chord

Let r be the distance from R b₀ to a different point Rn of the sphere, R > 0. Show that

Δ(1 + γr) = γ((D − 1)/r − (2D − 1)r/(4R²)).

**Solution.** Put u = b₀·n and vᵢ = bᵢ₊₁·n for i = 0, …, D−1. By (a), the squared chord along one great circle is

q(s) = 2R²(1 − u cos(s/R) − vᵢ sin(s/R)),

with q(0) = r², q′(0) = −2Rvᵢ and q″(0) = 2u. By (b) its contribution is γ(u/r − R²vᵢ²/r³), which is `term` in the proof. Since n is a unit vector, Σvᵢ² = 1 − u² (`hpar`), and u = 1 − r²/(2R²) (`hu`). Hence

Du/r = D/r − Dr/(2R²),

R²(1 − u²)/r³ = 1/r − r/(4R²).

The difference, times γ, is the claim.

```lean
/-- The Laplacian of `1 + γ r` on the `D`-sphere, where `r` is the straight-line distance to
another point `R • n` of the sphere, is `γ ((D - 1) / r - (2D - 1) r / (4 R²))`. -/
theorem sphereLaplacian_pairState {R : ℝ} (hR : 0 < R) (γ : ℝ)
    (b : OrthonormalBasis (Fin (D + 1)) ℝ V) {n : V} (hn : ‖n‖ = 1) (h : b 0 ≠ n) :
    sphereLaplacian R b (fun x => pairState γ x (R • n))
      = γ * (((D : ℝ) - 1) / ‖R • b 0 - R • n‖
        - (2 * (D : ℝ) - 1) * ‖R • b 0 - R • n‖ / (4 * R ^ 2)) := by
  have hb : ∀ i, ‖b i‖ = 1 := fun i => b.orthonormal.1 i
  have hpos : 0 < ‖R • b 0 - R • n‖ :=
    norm_pos_iff.mpr (sub_ne_zero.mpr fun hh => h (smul_right_injective V hR.ne' hh))
  have hr2 : ‖R • b 0 - R • n‖ ^ 2 = 2 * R ^ 2 * (1 - inner ℝ (b 0) n) := by
    rw [← smul_sub, norm_smul, mul_pow, norm_sub_sq_real, hb, hn, Real.norm_eq_abs, sq_abs]
    ring
  generalize ‖R • b 0 - R • n‖ = r at hpos hr2 ⊢
  have hc : ∀ s, HasDerivAt (fun s => cos (s / R)) (-sin (s / R) * (1 / R)) s :=
    fun s => ((hasDerivAt_id' s).div_const R).cos
  have hs : ∀ s, HasDerivAt (fun s => sin (s / R)) (cos (s / R) * (1 / R)) s :=
    fun s => ((hasDerivAt_id' s).div_const R).sin
  -- the second derivative along one great circle
  have term : ∀ i : Fin D, deriv (deriv fun s : ℝ =>
      pairState γ (R • (cos (s / R) • b 0 + sin (s / R) • b i.succ)) (R • n)) 0
      = γ * (inner ℝ (b 0) n / r - R ^ 2 / r ^ 3 * inner ℝ (b i.succ) n ^ 2) := by
    intro i
    have horth : inner ℝ (b 0) (b i.succ) = 0 := b.orthonormal.2 (Fin.succ_ne_zero i).symm
    simp only [pairState, greatCircle_dist R _ (hb 0) (hb i.succ) hn horth]
    generalize inner ℝ (b i.succ) n = v
    generalize inner ℝ (b 0) n = u at hr2 ⊢
    have h₁ : ∀ s, HasDerivAt
        (fun s => 2 * R ^ 2 * (1 - cos (s / R) * u - sin (s / R) * v))
        (2 * R * (sin (s / R) * u - cos (s / R) * v)) s := fun s =>
      (((((hc s).mul_const u).const_sub 1).fun_sub ((hs s).mul_const v)).const_mul
        (2 * R ^ 2)).congr_deriv (by field_simp)
    have h₂ : HasDerivAt (fun s => 2 * R * (sin (s / R) * u - cos (s / R) * v)) (2 * u) 0 :=
      ((((hs 0).mul_const u).fun_sub ((hc 0).mul_const v)).const_mul (2 * R)).congr_deriv (by
        simp only [zero_div, Real.cos_zero, Real.sin_zero]
        field_simp
        ring)
    have hq : 2 * R ^ 2 * (1 - cos (0 / R) * u - sin (0 / R) * v) = r ^ 2 := by
      rw [hr2, zero_div, Real.cos_zero, Real.sin_zero]; ring
    rw [second_deriv_sqrt γ h₁ h₂ (by rw [hq]; positivity), hq, Real.sqrt_sq hpos.le,
      zero_div, Real.cos_zero, Real.sin_zero]
    field_simp
    ring
  -- Parseval: the tangential components of `n`
  have hpar : ∑ i : Fin D, inner ℝ (b i.succ) n ^ 2 = 1 - inner ℝ (b 0) n ^ 2 := by
    have hp := b.sum_inner_mul_inner n n
    have e : ∀ i, inner ℝ n (b i) * inner ℝ (b i) n = inner ℝ (b i) n ^ 2 := fun i => by
      rw [real_inner_comm (b i) n]; ring
    rw [Fin.sum_univ_succ, real_inner_self_eq_norm_sq, hn] at hp
    simp only [e] at hp
    linarith
  have hu : inner ℝ (b 0) n = 1 - r ^ 2 / (2 * R ^ 2) := by
    rw [hr2]
    field_simp
    ring
  unfold sphereLaplacian
  rw [Finset.sum_congr rfl (fun i _ => term i), ← Finset.mul_sum, Finset.sum_sub_distrib,
    ← Finset.mul_sum, hpar]
  simp only [Finset.sum_const, Finset.card_univ, Fintype.card_fin, nsmul_eq_mul]
  rw [hu]
  field_simp
  ring
```

## (d) The Hamiltonian at any radius

For distinct positions and R > 0, show that

HΨ = (1 − γ(D − 1))/r₁₂ + γ + γ(2D − 1)r₁₂/(4R²).

**Solution.** The distance is symmetric, so both Laplacians equal the result of (c), and the kinetic part is minus that result. Add (1 + γr₁₂)/r₁₂ = 1/r₁₂ + γ. The proof uses (c) twice, with the electrons exchanged the second time.

```lean
/-- The two-electron Hamiltonian applied to `1 + γ r₁₂` at distinct positions on a `D`-sphere
of any radius `R > 0`. -/
theorem hamiltonian_pairState {R : ℝ} (hR : 0 < R) (γ : ℝ)
    (b c : OrthonormalBasis (Fin (D + 1)) ℝ V) (h : b 0 ≠ c 0) :
    hamiltonian R b c (pairState γ)
      = (1 - γ * ((D : ℝ) - 1)) / ‖R • b 0 - R • c 0‖ + γ
        + γ * (2 * (D : ℝ) - 1) / (4 * R ^ 2) * ‖R • b 0 - R • c 0‖ := by
  have h1 := sphereLaplacian_pairState hR γ b (c.orthonormal.1 0) h
  have e : pairState γ (R • b 0) = fun y => pairState γ y (R • b 0) := by
    funext y
    unfold pairState
    rw [norm_sub_rev]
  have h2 := (congrArg (sphereLaplacian R c) e).trans
    (sphereLaplacian_pairState hR γ c (b.orthonormal.1 0) h.symm)
  rw [norm_sub_rev (R • c 0) (R • b 0)] at h2
  have hpos : 0 < ‖R • b 0 - R • c 0‖ :=
    norm_pos_iff.mpr (sub_ne_zero.mpr fun hh => h (smul_right_injective V hR.ne' hh))
  unfold hamiltonian
  rw [h1, h2]
  unfold pairState
  generalize ‖R • b 0 - R • c 0‖ = r at hpos ⊢
  field_simp
  ring
```

## (e) Choosing slope and radius

For D ≥ 2, take γ = 1/(D − 1) and R = √((2D − 1)(D − 1))/2. Show that at distinct positions

HΨ = Ψ/(D − 1).

**Solution.** The slope removes the 1/r₁₂ term. Since 4R² = (2D − 1)(D − 1), the coefficient of r₁₂ is γ/(D − 1) = γ². Therefore HΨ = γ + γ²r₁₂ = γΨ.

As the electrons approach each other, HΨ tends to 1/(D − 1), but its kinetic and repulsion terms are not defined separately when the positions coincide. The chord along a great circle is then 2R|sin(s/(2R))|, which has a kink at s = 0. Lean assigns 0 to the missing derivatives and to division by zero, so the formal equation fails there: its left side is 0 while its right side is 1/(D − 1).

```lean
/-- On the `D`-sphere of radius `√((2D - 1)(D - 1)) / 2`, with `D ≥ 2`, the function
`1 + r₁₂ / (D - 1)` satisfies the two-electron Schrödinger equation with energy `1 / (D - 1)`
at all distinct positions. -/
theorem exact_state (hD : 2 ≤ D) (b c : OrthonormalBasis (Fin (D + 1)) ℝ V) (h : b 0 ≠ c 0) :
    hamiltonian (exactRadius D) b c (pairState (1 / ((D : ℝ) - 1)))
      = 1 / ((D : ℝ) - 1)
        * pairState (1 / ((D : ℝ) - 1)) (exactRadius D • b 0) (exactRadius D • c 0) := by
  have hD' : (2 : ℝ) ≤ D := by exact_mod_cast hD
  have p1 : 0 < (D : ℝ) - 1 := by linarith
  have p2 : 0 < 2 * (D : ℝ) - 1 := by linarith
  have hR : 0 < exactRadius D := div_pos (Real.sqrt_pos.mpr (mul_pos p2 p1)) two_pos
  have hR2 : exactRadius D ^ 2 = (2 * (D : ℝ) - 1) * ((D : ℝ) - 1) / 4 := by
    unfold exactRadius
    rw [div_pow, Real.sq_sqrt (mul_pos p2 p1).le]
    norm_num
  -- the slope cancels the Coulomb singularity, the radius matches the linear term
  rw [hamiltonian_pairState hR _ b c h, hR2, one_div_mul_cancel p1.ne', sub_self, zero_div]
  unfold pairState
  generalize ‖exactRadius D • b 0 - exactRadius D • c 0‖ = r
  have n1 := p1.ne'
  have n2 := p2.ne'
  generalize (D : ℝ) - 1 = p at n1 ⊢
  generalize 2 * (D : ℝ) - 1 = q at n2 ⊢
  field_simp <;> ring
```

The theorem is a pointwise equation. To call Ψ an eigenstate in quantum mechanics, one must also show that it lies in the domain of the self-adjoint Hamiltonian, coincidences included.

## (f) The ordinary sphere

Show that for D = 2 and R = √3/2, at distinct positions,

H(1 + r₁₂) = 1 · (1 + r₁₂).

**Solution.** Put D = 2 in (e): γ = 1 and R² = 3/4.

As a numerical instance, place the electrons at opposite poles, so r₁₂ = √3. The kinetic part is −1/√3 + √3 ≈ 1.155 and the repulsion part is (1 + √3)/√3 ≈ 1.577. Divided by Ψ ≈ 2.732, they give 0.423 + 0.577 = 1, whatever the normalisation. The normalised function is (1 + r₁₂)/(3π√(5/2 + 4/√3)).

```lean
/-- Two electrons on the ordinary sphere of radius `√3 / 2` have the exact solution `1 + r₁₂`
with energy `1`, at all distinct positions. -/
theorem exact_state_two_sphere (b c : OrthonormalBasis (Fin 3) ℝ V) (h : b 0 ≠ c 0) :
    hamiltonian (D := 2) (√3 / 2) b c (pairState 1)
      = 1 * pairState 1 ((√3 / 2) • b 0) ((√3 / 2) • c 0) := by
  have hR : exactRadius 2 = √3 / 2 := by unfold exactRadius; norm_num
  have hg : 1 / (((2 : ℕ) : ℝ) - 1) = 1 := by norm_num
  have key := exact_state (D := 2) le_rfl b c h
  rw [hR, hg] at key
  exact key
```

## (g) The same function of the angle

For a function ψ of the angle t between the electrons, seen from the centre, the Hamiltonian on the ordinary sphere takes the form below. It is entered as a definition, not derived from the earlier one. The two equal kinetic terms have absorbed the factor ½.

```lean
/-- The Hamiltonian on the ordinary sphere for functions of the angle `t` between the electrons,
for `R > 0` and `0 < t < π`. -/
def angularHamiltonian (R : ℝ) (ψ : ℝ → ℝ) (t : ℝ) : ℝ :=
  -(1 / (R ^ 2 * sin t)) * deriv (fun s => sin s * deriv ψ s) t + ψ t / (2 * R * sin (t / 2))
```

With r₁₂ = 2R sin(t/2), R > 0 and 0 < t < π, show that applying it to 1 + γr₁₂ gives

(1 − γ)/(2R sin(t/2)) + γ + 3γ sin(t/2)/(2R).

**Solution.** Write S = sin(t/2) and C = cos(t/2). Then ψ′ = γRC, sin t = 2SC and cos t = 1 − 2S², so

(sin t ψ′)′ = γR(C cos t − ½S sin t) = γRC(1 − 3S²).

Dividing by −R² sin t = −2R²SC gives −γ/(2RS) + 3γS/(2R). Add the repulsion 1/(2RS) + γ.

```lean
/-- The angular Hamiltonian applied to `1 + γ r₁₂`, with `r₁₂ = 2 R sin (t / 2)`, for `R > 0`
and `0 < t < π`. -/
theorem angularHamiltonian_apply {R t : ℝ} (hR : 0 < R) (γ : ℝ) (h0 : 0 < t) (hπ : t < π) :
    angularHamiltonian R (fun s => 1 + γ * (2 * R * sin (s / 2))) t
      = (1 - γ) / (2 * R * sin (t / 2)) + γ + 3 * γ * sin (t / 2) / (2 * R) := by
  have hS : 0 < sin (t / 2) := sin_pos_of_pos_of_lt_pi (by linarith) (by linarith)
  have hC : 0 < cos (t / 2) := cos_pos_of_mem_Ioo ⟨by linarith, by linarith⟩
  have hd : deriv (fun s => 1 + γ * (2 * R * sin (s / 2))) = fun s => γ * R * cos (s / 2) := by
    funext s
    have h1 := (((((hasDerivAt_id' s).div_const 2).sin).const_mul (2 * R)).const_mul γ).const_add 1
    rw [h1.deriv]
    ring
  have h2 := (hasDerivAt_sin t).fun_mul
    ((((hasDerivAt_id' t).div_const 2).cos).const_mul (γ * R))
  have hs : sin t = 2 * sin (t / 2) * cos (t / 2) := by
    rw [← Real.sin_two_mul]; congr 1; ring
  have hc : cos t = 1 - 2 * sin (t / 2) ^ 2 := by
    have h3 := Real.cos_two_mul (t / 2)
    rw [show 2 * (t / 2) = t by ring] at h3
    linarith [sin_sq_add_cos_sq (t / 2)]
  unfold angularHamiltonian
  rw [hd, h2.deriv, hs, hc]
  beta_reduce
  generalize sin (t / 2) = S at hS ⊢
  generalize cos (t / 2) = C at hC ⊢
  field_simp <;> ring
```

## (h) Which slope, energy and radius work

Let R > 0. Show that 1 + γr₁₂ solves the angular equation with energy E at every 0 < t < π exactly when

γ = 1, E = 1 and R = √3/2.

**Solution.** Multiply the equation by 2RS:

(1 − γ) + 2RγS + 3γS² = 2RES + 4R²EγS², for 0 < S < 1.

Equal quadratics have equal coefficients. The constant gives γ = 1, the linear term E = 1, and the quadratic term 4R² = 3. Conversely, these values satisfy the equation. Lean compares the two sides at S = 1/4, 1/2 and 3/4, reached through t = 2 arcsin S; three points determine a quadratic. Solutions of other forms at other radii remain possible.

```lean
/-- For `R > 0`, the function `1 + γ r₁₂` solves the angular Schrödinger equation with energy `E`
at every angle `0 < t < π` exactly when `γ = 1`, `E = 1` and `R = √3 / 2`. -/
theorem angular_solution_iff {R : ℝ} (hR : 0 < R) (γ E : ℝ) :
    (∀ t, 0 < t → t < π → angularHamiltonian R (fun s => 1 + γ * (2 * R * sin (s / 2))) t
      = E * (1 + γ * (2 * R * sin (t / 2)))) ↔ γ = 1 ∧ E = 1 ∧ R = √3 / 2 := by
  constructor
  · intro h
    -- a quadratic polynomial in `S = sin (t / 2)` vanishes on the unit interval
    have key : ∀ S : ℝ, 0 < S → S < 1 →
        (1 - γ) + 2 * R * S * γ + 3 * γ * S ^ 2 = 2 * R * S * (E * (1 + γ * (2 * R * S))) := by
      intro S h0 h1
      have ht0 : 0 < 2 * arcsin S := mul_pos two_pos (Real.arcsin_pos.mpr h0)
      have ht1 : 2 * arcsin S < π := by linarith [Real.arcsin_lt_pi_div_two.mpr h1]
      have hS : sin (2 * arcsin S / 2) = S := by
        rw [show 2 * arcsin S / 2 = arcsin S by ring]
        exact Real.sin_arcsin (by linarith) h1.le
      have hh := h _ ht0 ht1
      rw [angularHamiltonian_apply hR γ ht0 ht1, hS] at hh
      rw [← hh]
      field_simp
    have k1 := key (1 / 4) (by norm_num) (by norm_num)
    have k2 := key (1 / 2) (by norm_num) (by norm_num)
    have k3 := key (3 / 4) (by norm_num) (by norm_num)
    have hγ : γ = 1 := by linarith
    subst hγ
    have hE' : R * (1 - E) = 0 := by linarith
    have hE : E = 1 := by
      rcases mul_eq_zero.mp hE' with h1 | h1
      · exact absurd h1 hR.ne'
      · linarith
    subst hE
    have hR3 : (3 : ℝ) = (2 * R) ^ 2 := by linarith
    refine ⟨rfl, rfl, ?_⟩
    rw [hR3, Real.sqrt_sq (by positivity)]
    ring
  · rintro ⟨rfl, rfl, hR'⟩ t h0 hπ
    have hR2 : R ^ 2 = 3 / 4 := by
      rw [hR', div_pow, Real.sq_sqrt (by norm_num)]; norm_num
    have hlin : 3 * 1 * sin (t / 2) / (2 * R) = 2 * R * sin (t / 2) := by
      rw [div_eq_iff (by positivity)]
      linear_combination (-4 * sin (t / 2)) * hR2
    rw [angularHamiltonian_apply hR 1 h0 hπ, hlin]
    ring

end

end ElectronsOnSphere
```

```lean
#print axioms ElectronsOnSphere.exact_state_two_sphere
#print axioms ElectronsOnSphere.angular_solution_iff
```

```
'ElectronsOnSphere.exact_state_two_sphere' depends on axioms: [propext, Classical.choice, Quot.sound]
'ElectronsOnSphere.angular_solution_iff' depends on axioms: [propext, Classical.choice, Quot.sound]
```
